import Mathlib

/-!
# Buckling of a beam: the clamped–pinned determinant and the clamp conditions of a loaded cantilever

A straight, linearly elastic beam of length Ls and bending stiffness Bs = EI (Young's modulus times the second moment of the section) carries a compressive axial force P of fixed direction. With the energy kept to second order and no distributed load, the transverse deflection w obeys EI·w'''' + P·w'' = 0, where primes denote derivatives with respect to the arc length x. Put kap = √(P/EI) and u = kap·Ls.

For a beam clamped at x = 0 and pinned at x = Ls, a buckled shape requires the determinant Δ(u) = u·cos u − sin u to vanish.

For a cantilever clamped at x = 0, with a transverse force Fs at its free tip and P below the buckling load, the deflection is

w(x) = Fs/(Bs·kap³)·[tan(kap·Ls)·(1 − cos(kap·x)) + sin(kap·x) − kap·x].

The theorems take u, Ls, Bs, Fs and kap positive.
-/

open Real

namespace BucklingOfABeamTheClamped

/-- For u > 0, the clamped–pinned determinant Δ(u) = u·cos u − sin u has derivative −u·sin u with respect to u. -/
theorem clamped_pinned_determinant_derivative (u : ℝ) (hu : 0 < u) :
    deriv (fun u ↦ u * cos u - sin u) u = (-u) * sin u := by
  have hder : HasDerivAt (fun u ↦ u * cos u - sin u) _ u :=
    ((hasDerivAt_id' _).fun_mul (hasDerivAt_id' _).cos).fun_sub (hasDerivAt_id' _).sin
  rw [hder.deriv]
  ring

/-- The deflection w(x) given for the cantilever under axial compression and a transverse tip force is zero at the clamped end x = 0. -/
theorem cantilever_deflection_vanishes_at_clamp (Ls Bs Fs kap : ℝ) (hLs : 0 < Ls) (hBs : 0 < Bs) (hFs : 0 < Fs) (hkap : 0 < kap) :
    Fs / (Bs * kap ^ 3) * (tan (kap * Ls) * (1 - cos (kap * 0)) + sin (kap * 0) - kap * 0) = 0 := by
  norm_num

/-- The slope dw/dx of this cantilever deflection is zero at the clamped end x = 0. -/
theorem cantilever_slope_vanishes_at_clamp (Ls Bs Fs kap : ℝ) (hLs : 0 < Ls) (hBs : 0 < Bs) (hFs : 0 < Fs) (hkap : 0 < kap) :
    deriv (fun x ↦ Fs / (Bs * kap ^ 3) * (tan (kap * Ls) * (1 - cos (kap * x)) + sin (kap * x) - kap * x)) 0 = 0 := by
  have hder : HasDerivAt (fun x ↦ Fs / (Bs * kap ^ 3) * (tan (kap * Ls) * (1 - cos (kap * x)) + sin (kap * x) - kap * x)) _ 0 :=
    ((((((hasDerivAt_id' _).const_mul kap).cos.const_sub 1).const_mul (tan (kap * Ls))).fun_add ((hasDerivAt_id' _).const_mul kap).sin).fun_sub ((hasDerivAt_id' _).const_mul kap)).const_mul (Fs / (Bs * kap ^ 3))
  rw [hder.deriv]
  norm_num

end BucklingOfABeamTheClamped
